import Mathlib

/-!
# Shift of a Mg acceptor level in GaN by the nearest charged centre

A neutral Mg acceptor in compensated GaN has its level shifted by charged donors and acceptors. These are taken as points of charge ±e, placed independently and uniformly in an unbounded crystal, with n the number of charged centres of both signs per volume. Only the centre nearest to the neutral acceptor is counted, and r is a distance from that acceptor. The probability that the nearest centre is farther away than r is taken to be exp(−4πnr³/3). The crystal is an isotropic dielectric with constant κ, so a centre at distance r shifts the level by the magnitude w = A/r, where A = e²/(4πε₀κ) and ε₀ is the vacuum permittivity.
-/

open Real

namespace ShiftOfAMgAcceptorLevel

/-- The probability density of the distance r to the nearest charged centre, as the negative derivative with respect to r of the probability that this centre is farther away than r, is 4πnr² exp(−4πnr³/3). -/
theorem nearest_charge_distance_density_eq_neg_deriv (r n : ℝ) (hr : 0 < r) (hn : 0 < n) :
    -deriv (fun r ↦ exp ((-4) * π * n * r ^ 3 / 3)) r = 4 * π * n * r ^ 2 * exp ((-4) * π * n * r ^ 3 / 3) := by
  have hder : HasDerivAt (fun r ↦ exp ((-4) * π * n * r ^ 3 / 3)) _ r :=
    ((((hasDerivAt_id' _).fun_pow 3).const_mul ((-4) * π * n)).div_const 3).exp
  rw [hder.deriv]
  ring

/-- The probability density of the shift magnitude w, as the derivative with respect to w of the probability that the nearest charged centre is farther away than A/w, is (4πnA³/w⁴) exp(−4πnA³/(3w³)). -/
theorem level_shift_magnitude_density_eq_deriv (n A w : ℝ) (hn : 0 < n) (hA : 0 < A) (hw : 0 < w) :
    deriv (fun w ↦ exp ((-4) * π * n * (A / w) ^ 3 / 3)) w = 4 * π * n * A ^ 3 / w ^ 4 * exp ((-4) * π * n * A ^ 3 / (3 * w ^ 3)) := by
  have hder : HasDerivAt (fun w ↦ exp ((-4) * π * n * (A / w) ^ 3 / 3)) _ w :=
    (((((hasDerivAt_const _ A).fun_div (hasDerivAt_id' _) (by positivity)).fun_pow 3).const_mul ((-4) * π * n)).div_const 3).exp
  rw [hder.deriv]
  ring

end ShiftOfAMgAcceptorLevel
